import Mathlib

/-!
# Thermo-optic dispersion in a thermally scanned Fourier spectrometer

One arm of a Mach–Zehnder interferometer is heated uniformly, and the output is recorded against temperature. The arm has fixed length L, and the effective index of its guided mode rises linearly with temperature. The thermo-optic coefficient b is the temperature derivative of this index and depends on wavelength. Light of optical frequency nu then writes nu·b·L/v fringes per kelvin, where v is the speed of light in vacuum. The vacuum wavelength is v/nu, and lam is the wavelength as a variable.

Two models of b are used. In the first, b = b0 + b1/lam² + lam/7, so b0 is the constant term and b1 the coefficient of 1/lam². In the second, b = b0 + b1·(lam − l0), so b0 is the value of b at the reference wavelength l0 and b1 is the slope db/dlam.
-/

open Real

namespace ThermoOpticDispersionInAThermally

/-- For the thermo-optic coefficient b = b0 + b1/lam² + lam/7, the derivative of nu·b with respect to the frequency nu equals b − lam·db/dlam, taken at the wavelength lam = v/nu. -/
theorem deriv_freq_mul_thermo_optic_eq_wavelength_form (nu v b0 b1 : ℝ) (hnu : 0 < nu) (hv : 0 < v) (hb0 : 0 < b0) (hb1 : 0 < b1) :
    deriv (fun nu ↦ nu * (b0 + b1 / (v / nu) ^ 2 + v / nu / 7)) nu = b0 + b1 / (v / nu) ^ 2 + v / nu / 7 - v / nu * deriv (fun lam ↦ b0 + b1 / lam ^ 2 + lam / 7) (v / nu) := by
  have hder1 : HasDerivAt (fun nu ↦ nu * (b0 + b1 / (v / nu) ^ 2 + v / nu / 7)) _ nu :=
    (hasDerivAt_id' _).fun_mul ((((hasDerivAt_const _ b1).fun_div (((hasDerivAt_const _ v).fun_div (hasDerivAt_id' _) (by positivity)).fun_pow 2) (by positivity)).const_add b0).fun_add (((hasDerivAt_const _ v).fun_div (hasDerivAt_id' _) (by positivity)).div_const 7))
  have hder2 : HasDerivAt (fun lam ↦ b0 + b1 / lam ^ 2 + lam / 7) _ (v / nu) :=
    (((hasDerivAt_const _ b1).fun_div ((hasDerivAt_id' _).fun_pow 2) (by positivity)).const_add b0).fun_add ((hasDerivAt_id' _).div_const 7)
  rw [hder1.deriv, hder2.deriv]
  field_simp
  ring

/-- For a thermo-optic coefficient linear in wavelength, the product of frequency and coefficient is a linear function of frequency, with slope b0 − b1·l0 and constant term b1·v. -/
theorem freq_mul_linear_thermo_optic_eq_affine_in_freq (nu v b0 b1 l0 : ℝ) (hnu : 0 < nu) (hv : 0 < v) (hb0 : 0 < b0) (hb1 : 0 < b1)
    (hl0 : 0 < l0) :
    nu * (b0 + b1 * (v / nu - l0)) = (b0 - b1 * l0) * nu + b1 * v := by
  field_simp
  ring

end ThermoOpticDispersionInAThermally
